import Mathlib

/-!
# Sensitivity of the reflectance period of a dissolving photoresist film to dissolution rate and angle

A homogeneous photoresist film of real refractive index nn, with parallel faces, lies on a substrate and dissolves at the constant rate gg (thickness per unit time) in a developer of real index nv. A laser of vacuum wavelength ll monitors its reflectance, arriving at the angle tt from the normal, measured in the developer in radians. A round trip through a film of thickness d adds the phase 4πqd/ll, where q = √(nn² − nv² sin²(tt)). One period of the reflectance trace corresponds to a phase change of 2π, so it lasts Psym = ll/(2·gg·q). The theorems take this formula as a premise and differentiate it with respect to one parameter, holding the others fixed. The symbol qq stands for the square of q: qq = nn² − nv² sin²(tt).
-/

open Real

namespace SensitivityOfTheReflectancePeriodOf

/-- The logarithmic sensitivity of the reflectance period to the dissolution rate is −1: (gg/Psym)·∂Psym/∂gg = −1. -/
theorem period_log_sensitivity_to_dissolution_rate_eq_neg_one (nn nv tt ll gg Psym : ℝ) (hnn : 0 < nn) (hnv : 0 < nv) (htt : 0 < tt) (hll : 0 < ll)
    (hgg : 0 < gg) (hne : 2 * gg * √(nn ^ 2 - nv ^ 2 * (sin tt) ^ 2) ≠ 0) (hne1 : Psym ≠ 0)
    (ePsym : Psym = ll / (2 * gg * √(nn ^ 2 - nv ^ 2 * (sin tt) ^ 2))) :
    gg * deriv (fun gg ↦ ll / (2 * gg * √(nn ^ 2 - nv ^ 2 * (sin tt) ^ 2))) gg / Psym = -1 := by
  subst ePsym
  have hder : HasDerivAt (fun gg ↦ ll / (2 * gg * √(nn ^ 2 - nv ^ 2 * (sin tt) ^ 2))) _ gg :=
    (hasDerivAt_const _ ll).fun_div (((hasDerivAt_id' _).const_mul 2).mul_const (√(nn ^ 2 - nv ^ 2 * (sin tt) ^ 2))) hne
  rw [hder.deriv]
  grind

/-- The derivative of the reflectance period with respect to the angle of incidence in the developer, divided by the period, is (1/Psym)·∂Psym/∂tt = (nv² sin²(tt)/qq)·cot(tt). -/
theorem period_relative_derivative_wrt_incidence_angle (nn nv tt ll gg Psym qq : ℝ) (hnn : 0 < nn) (hnv : 0 < nv) (htt : 0 < tt) (hll : 0 < ll)
    (hgg : 0 < gg) (hne : 2 * gg * √(nn ^ 2 - nv ^ 2 * (sin tt) ^ 2) ≠ 0) (hne1 : Psym ≠ 0)
    (hne2 : sin tt ≠ 0) (hne3 : qq ≠ 0)
    (ePsym : Psym = ll / (2 * gg * √(nn ^ 2 - nv ^ 2 * (sin tt) ^ 2)))
    (eqq : qq = nn ^ 2 - nv ^ 2 * (sin tt) ^ 2) :
    deriv (fun tt ↦ ll / (2 * gg * √(nn ^ 2 - nv ^ 2 * (sin tt) ^ 2))) tt / Psym = nv ^ 2 * (sin tt) ^ 2 / qq * cos tt / sin tt := by
  subst eqq ePsym
  have hder : HasDerivAt (fun tt ↦ ll / (2 * gg * √(nn ^ 2 - nv ^ 2 * (sin tt) ^ 2))) _ tt :=
    (hasDerivAt_const _ ll).fun_div ((((((hasDerivAt_id' _).sin.fun_pow 2).const_mul (nv ^ 2)).const_sub (nn ^ 2)).sqrt (by positivity)).const_mul (2 * gg)) hne
  rw [hder.deriv]
  grind

end SensitivityOfTheReflectancePeriodOf
